import Mathlib

/-!
# Two algebraic steps for the sheet density of an AlGaN/GaN electron gas

An AlGaN barrier with a pinned surface Fermi level lies on a GaN channel holding n electrons per area. The electrons fill one parabolic subband of a triangular well, with one valley and two spin states, at zero temperature. Their Fermi level, measured from the channel conduction edge at the interface, is E_F = A n^(2/3) + n/D, where A > 0 and D is the two-dimensional density of states.

In the first theorem, kk is the Fermi wave number, hh the reduced Planck constant ħ, and mm the electron mass in the channel, so D = mm/(π hh²).

In the second, rr = (n*/n₀)^(1/3), where n* is the self-consistent density and n₀ > 0 is the density obtained with E_F set to zero. Electrostatic balance gives (1 + b)rr³ + a rr² = 1 with positive constants a and b. The second identity rewrites its rr² term.
-/

open Real

namespace TwoAlgebraicStepsForTheSheet

/-- The sheet density of a filled Fermi disc with two spin states, 2·π kk²/(2π)², equals the density of states mm/(π hh²) times the kinetic energy hh² kk²/(2 mm) at the edge of the disc. -/
theorem fermi_disc_density_eq_density_of_states_mul_kinetic_energy (kk hh mm : ℝ) (hkk : 0 < kk) (hhh : 0 < hh) (hmm : 0 < mm) :
    2 * π * kk ^ 2 / (2 * π) ^ 2 = mm / (π * hh ^ 2) * (hh ^ 2 * kk ^ 2 / (2 * mm)) := by
  field_simp

/-- For rr > 0, the two-thirds power rr² of the density ratio rr³ equals (2rr³ + 1)/3, which is linear in that ratio, minus the remainder (1 − rr)²(1 + 2rr)/3. -/
theorem density_ratio_two_thirds_power_eq_linear_part_sub_remainder (rr : ℝ) (hrr : 0 < rr) :
    rr ^ 2 = (2 * rr ^ 3 + 1) / 3 - (1 - rr) ^ 2 * (1 + 2 * rr) / 3 := by
  ring

end TwoAlgebraicStepsForTheSheet
